import Mathlib

/-!
# Photon kernel and resonance polynomial for one electronic excitation coupled to a cavity mode

An electronic excitation of angular frequency w0, carrying the whole dipole strength, couples to one lossless, uniform cavity mode of angular frequency wc. The setting is linear-response time-dependent density functional theory, with the mode treated as a mean field and the dipole self-energy included; w is the probe's angular frequency.

Let q be the mode coordinate and d the electronic dipole along the polarization divided by √(ε₀εV), with relative permittivity ε and mode volume V. The mode acts on the electrons through d − wc·q and responds as δq = wc·δd/(wc²−w²). Kph is the photon kernel's frequency factor: δd − wc·δq = Kph·δd.

The coupling strength L is an angular frequency, defined by the uncoupled response of d, L²/(w²−w0²). The coupled response has the denominator (w²−w0²)(w²−wc²) − L²w². Pq is its expanded form, the resonance polynomial, whose positive roots are the polariton frequencies.
-/

open Real

namespace PhotonKernelAndResonancePolynomialFor

/-- For w² ≠ wc², the factor 1 − wc·wc/(wc² − w²), obtained by inserting the mode's response into δd − wc·δq, equals Kph = w²/(w² − wc²). -/
theorem photon_kernel_factor_from_mode_response (w wc Kph : ℝ) (hw : 0 < w) (hwc : 0 < wc) (hne : w ^ 2 - wc ^ 2 ≠ 0)
    (hne1 : wc ^ 2 - w ^ 2 ≠ 0) (eKph : Kph = w ^ 2 / (w ^ 2 - wc ^ 2)) :
    1 - wc * (wc / (wc ^ 2 - w ^ 2)) = Kph := by
  subst eKph
  field_simp
  ring

/-- For w² ≠ wc², the dipole self-energy term 1 and the pole term wc²/(w² − wc²) of the bilinear coupling add up to Kph = w²/(w² − wc²). -/
theorem self_energy_plus_pole_eq_photon_kernel_factor (w wc Kph : ℝ) (hw : 0 < w) (hwc : 0 < wc) (hne : w ^ 2 - wc ^ 2 ≠ 0)
    (eKph : Kph = w ^ 2 / (w ^ 2 - wc ^ 2)) :
    1 + wc ^ 2 / (w ^ 2 - wc ^ 2) = Kph := by
  subst eKph
  field_simp
  ring

/-- The denominator (w² − w0²)(w² − wc²) − L²w² of the coupled response expands to the quartic Pq = w⁴ − w²(w0² + wc² + L²) + w0²wc². -/
theorem response_denominator_eq_resonance_polynomial (w w0 wc L Pq : ℝ) (hw : 0 < w) (hw0 : 0 < w0) (hwc : 0 < wc) (hL : 0 < L)
    (ePq : Pq = w ^ 4 - w ^ 2 * (w0 ^ 2 + wc ^ 2 + L ^ 2) + w0 ^ 2 * wc ^ 2) :
    (w ^ 2 - w0 ^ 2) * (w ^ 2 - wc ^ 2) - L ^ 2 * w ^ 2 = Pq := by
  subst ePq
  ring

/-- At the bare cavity frequency w = wc, the resonance polynomial takes the value −L²wc². -/
theorem resonance_polynomial_at_cavity_frequency (w0 wc L : ℝ) (hw0 : 0 < w0) (hwc : 0 < wc) (hL : 0 < L) :
    wc ^ 4 - wc ^ 2 * (w0 ^ 2 + wc ^ 2 + L ^ 2) + w0 ^ 2 * wc ^ 2 = (-L ^ 2) * wc ^ 2 := by
  ring

/-- At the frequency w = √(wc² + L²), the resonance polynomial takes the value −L²w0². -/
theorem resonance_polynomial_at_shifted_cavity_frequency (w0 wc L : ℝ) (hw0 : 0 < w0) (hwc : 0 < wc) (hL : 0 < L) :
    (√(wc ^ 2 + L ^ 2)) ^ 4 - (√(wc ^ 2 + L ^ 2)) ^ 2 * (w0 ^ 2 + wc ^ 2 + L ^ 2) + w0 ^ 2 * wc ^ 2 = (-L ^ 2) * w0 ^ 2 := by
  field_simp
  rw [Real.sq_sqrt (by positivity)]
  ring

end PhotonKernelAndResonancePolynomialFor
